import Mathlib

/-!
# Edge peak of the plating current: slope of the Butler–Volmer law and the Tafel exponent

Metal is plated at steady state from a bath of uniform conductivity. The Butler–Volmer current density is j = j₀[exp(aa·xx) − exp(−bb·xx)], with exchange current density j₀. In the first theorem, aa and bb are the cathodic and anodic transfer coefficients, and xx = Fη/RT is the cathodic overpotential η in units of RT/F (gas constant R, temperature T, Faraday constant F).

In the second theorem, bb is instead the opening angle of the electrolyte wedge between electrode and insulator (π/2 < bb < 2π). With kinetic resistance neglected, the current density diverges as r^(−p) at distance r from the edge, where p = 1 − λ and λ = π/(2·bb). For Tafel kinetics and small Wagner number Wa (kinetic over ohmic resistance), asymptotic matching, not proved here, makes the ratio of edge to average current density scale as Wa^(−p/(1−p)).
-/

open Real

namespace EdgePeakOfThePlatingCurrent

/-- For positive transfer coefficients aa and bb, the derivative of j/j₀ = exp(aa·xx) − exp(−bb·xx) with respect to the dimensionless overpotential xx, taken at xx = 0, equals aa + bb. -/
theorem butler_volmer_slope_at_equilibrium_eq_sum_of_transfer_coefficients (aa bb : ℝ) (haa : 0 < aa) (hbb : 0 < bb) :
    deriv (fun xx ↦ exp (aa * xx) - exp ((-bb) * xx)) 0 = aa + bb := by
  have hder : HasDerivAt (fun xx ↦ exp (aa * xx) - exp ((-bb) * xx)) _ 0 :=
    ((hasDerivAt_id' _).const_mul aa).exp.fun_sub ((hasDerivAt_id' _).const_mul (-bb)).exp
  rw [hder.deriv]
  norm_num

/-- For a positive wedge angle bb, with λ = π/(2·bb) and p = 1 − λ, the exponent p/(1 − p) = (1 − λ)/λ equals 2·bb/π − 1. -/
theorem tafel_edge_exponent_in_terms_of_wedge_angle (bb : ℝ) (hbb : 0 < bb) :
    (1 - π / (2 * bb)) / (π / (2 * bb)) = 2 * bb / π - 1 := by
  field_simp

end EdgePeakOfThePlatingCurrent
